import Mathlib

/-!
# Trace methane in a liquid carbon dioxide cylinder

A closed rigid cylinder holds liquid carbon dioxide under its own vapour, with a trace of methane in both phases. Gas is drawn from the vapour space at constant temperature, and the phases are taken to be in equilibrium. k is the methane mole fraction in the vapour divided by that in the liquid, and s is the molar density of the vapour divided by that of the liquid; both are constant. n is the number of moles of liquid present, and W is the number of moles of liquid that would fill the whole cylinder. Ms is the number of moles of liquid that would hold all the methane at the liquid's present methane mole fraction. As n falls, the probability that a methane molecule is still in the cylinder and the methane mole fraction in the liquid relative to its starting value both follow powers of Ms divided by its starting value, if k·s ≠ 1.
-/

open Real

namespace TraceMethaneInALiquidCarbon

/-- The equivalent liquid amount Ms, given as (1 − k·s)·n + k·s·W, equals the moles of liquid n plus k times the moles of vapour s·W − s·n. -/
theorem equivalent_liquid_eq_liquid_add_k_mul_vapour (k s n W Ms : ℝ) (hk : 0 < k) (hs : 0 < s) (hn : 0 < n) (hW : 0 < W)
    (eMs : Ms = (1 - k * s) * n + k * s * W) :
    Ms = n + k * (s * W - s * n) := by
  subst eMs
  ring

/-- The exponent k·(1 − s)/(1 − k·s) for the survival of a methane molecule in the cylinder, reduced by one, equals the exponent (k − 1)/(1 − k·s) for the relative methane mole fraction in the liquid, provided k·s ≠ 1. -/
theorem survival_exponent_sub_one_eq_mole_fraction_exponent (k s : ℝ) (hk : 0 < k) (hs : 0 < s) (hne : 1 - k * s ≠ 0) :
    k * (1 - s) / (1 - k * s) - 1 = (k - 1) / (1 - k * s) := by
  field_simp
  ring

end TraceMethaneInALiquidCarbon
